import Mathlib

/-!
# Fluorine-to-carbon ratio in the plasma etching of silicon nitride

A fluorocarbon plasma etches silicon nitride in a steady state. The feed is the only source of C, F and H; all hydrogen leaves as HF, all removed silicon as SiF₄, all nitrogen as N₂. Everything else that leaves, film growth included, is the remainder. Per carbon-bearing feed molecule, abar, bbar and cbar are the mean numbers of C, F and H atoms, hx the H₂ molecules added and sx the silicon atoms removed. The remainder's F/C ratio is rgen = (bbar − cbar − 2·hx − 4·sx)/abar. For a CF₄/CH₂F₂ feed it is rQ, with Q1, Q2 and Q3 the molecules of CF₄, CH₂F₂ and H₂ fed and S0 the silicon atoms removed, all per unit time. A fraction phi of the remainder's carbon enters the film; rfilm and rp are the F/C ratios of the film and of the pumped rest.
-/

open Real

namespace FluorineToCarbonRatioInThe

/-- The derivative of the remainder's F/C ratio with respect to the number of H₂ molecules added per carbon-bearing feed molecule is −2 divided by the mean carbon number of the feed molecules. -/
theorem deriv_ratio_wrt_added_hydrogen (abar bbar cbar hx sx : ℝ) (habar : 0 < abar) (hbbar : 0 < bbar) (hcbar : 0 < cbar)
    (hhx : 0 < hx) (hsx : 0 < sx) :
    deriv (fun hx ↦ (bbar - cbar - 2 * hx - 4 * sx) / abar) hx = (-2) / abar := by
  have hder : HasDerivAt (fun hx ↦ (bbar - cbar - 2 * hx - 4 * sx) / abar) _ hx :=
    ((((hasDerivAt_id' _).const_mul 2).const_sub (bbar - cbar)).sub_const (4 * sx)).div_const abar
  rw [hder.deriv]
  ring

/-- The derivative of the remainder's F/C ratio with respect to the number of silicon atoms removed per carbon-bearing feed molecule is −4 divided by the mean carbon number of the feed molecules. -/
theorem deriv_ratio_wrt_removed_silicon (abar bbar cbar hx sx : ℝ) (habar : 0 < abar) (hbbar : 0 < bbar) (hcbar : 0 < cbar)
    (hhx : 0 < hx) (hsx : 0 < sx) :
    deriv (fun sx ↦ (bbar - cbar - 2 * hx - 4 * sx) / abar) sx = (-4) / abar := by
  have hder : HasDerivAt (fun sx ↦ (bbar - cbar - 2 * hx - 4 * sx) / abar) _ sx :=
    (((hasDerivAt_id' _).const_mul 4).const_sub (bbar - cbar - 2 * hx)).div_const abar
  rw [hder.deriv]
  ring

/-- For a CF₄/CH₂F₂ feed with added H₂, the F/C ratio computed from the flows equals 4(1 − x − h/2 − s). Here x is the CH₂F₂ fraction of the carbon-bearing feed, and h and s are the H₂ fed and the silicon removed per carbon-bearing molecule. -/
theorem ratio_from_flows_eq_ratio_from_composition (Q1 Q2 Q3 S0 rQ : ℝ) (hQ1 : 0 < Q1) (hQ2 : 0 < Q2) (hQ3 : 0 < Q3) (hS0 : 0 < S0)
    (erQ : rQ = (4 * Q1 - 2 * Q3 - 4 * S0) / (Q1 + Q2)) :
    rQ = 4 * (1 - Q2 / (Q1 + Q2) - Q3 / (2 * (Q1 + Q2)) - S0 / (Q1 + Q2)) := by
  subst erQ
  field_simp
  ring

/-- If the film's F/C ratio is given by rgen + ((1 − phi)/phi)(rgen − rp), then the F/C ratios of the film and the pumped part, weighted by their carbon shares, add up to the F/C ratio of the whole remainder. -/
theorem film_ratio_satisfies_fluorine_balance (abar bbar cbar hx sx phi rp rgen rfilm : ℝ) (habar : 0 < abar) (hbbar : 0 < bbar)
    (hcbar : 0 < cbar) (hhx : 0 < hx) (hsx : 0 < sx) (hphi : 0 < phi) (hrp : 0 < rp)
    (ergen : rgen = (bbar - cbar - 2 * hx - 4 * sx) / abar)
    (erfilm : rfilm = rgen + (1 - phi) / phi * (rgen - rp)) :
    phi * rfilm + (1 - phi) * rp = rgen := by
  subst erfilm ergen
  field_simp
  ring

end FluorineToCarbonRatioInThe
